import Mathlib

/-!
# Energy and central-atom weight of the lower orbital in a two-level bond model

In a one-electron model of silane with an orthonormal basis, a silicon orbital of energy ε couples to a hydrogen orbital, or a combination of them, of energy ε_H through β < 0. The 2×2 Hamiltonian has diagonal elements ε, ε_H and off-diagonal element β. With R = √((ε − ε_H)² + 4β²), its lower root is E = (ε + ε_H)/2 − R/2, with eigenvector proportional to (1, (E − ε)/β). The silicon weight of this orbital is W = [1 − (ε − ε_H)/R]/2.

In the theorems, x is ε, ehy is ε_H, and bs is the coupling magnitude |β| = −β > 0. Ef is E, Wf is W, and Wpf is −2β²/R³, each given by its formula as a hypothesis. Derivatives are with respect to ε at fixed ε_H and β.
-/

open Real

namespace EnergyAndCentralAtomWeightOf

/-- The lower root E and the weight W satisfy W·(β² + (E − ε)²) = β². Thus W is the squared first (silicon) component of the vector (1, (E − ε)/β) after normalisation. -/
theorem weight_eq_squared_first_component (ehy x bs Ef Wf : ℝ) (hbs : 0 < bs) (hne : √((x - ehy) ^ 2 + 4 * bs ^ 2) ≠ 0)
    (eEf : Ef = (x + ehy) / 2 - √((x - ehy) ^ 2 + 4 * bs ^ 2) / 2)
    (eWf : Wf = (1 - (x - ehy) / √((x - ehy) ^ 2 + 4 * bs ^ 2)) / 2) :
    Wf * (bs ^ 2 + (Ef - x) ^ 2) = bs ^ 2 := by
  subst eWf eEf
  grind

/-- The derivative of the lower root E with respect to the silicon orbital energy ε equals the silicon weight: dE/dε = W. -/
theorem deriv_lower_root_eq_weight (ehy x bs Wf : ℝ) (hbs : 0 < bs) (hne : √((x - ehy) ^ 2 + 4 * bs ^ 2) ≠ 0)
    (eWf : Wf = (1 - (x - ehy) / √((x - ehy) ^ 2 + 4 * bs ^ 2)) / 2) :
    deriv (fun x ↦ (x + ehy) / 2 - √((x - ehy) ^ 2 + 4 * bs ^ 2) / 2) x = Wf := by
  subst eWf
  have hder : HasDerivAt (fun x ↦ (x + ehy) / 2 - √((x - ehy) ^ 2 + 4 * bs ^ 2) / 2) _ x :=
    (((hasDerivAt_id' _).add_const ehy).div_const 2).fun_sub ((((((hasDerivAt_id' _).sub_const ehy).fun_pow 2).add_const (4 * bs ^ 2)).sqrt (by positivity)).div_const 2)
  rw [hder.deriv]
  ring

/-- The derivative of the silicon weight W with respect to the silicon orbital energy ε is dW/dε = −2β²/[(ε − ε_H)² + 4β²]^(3/2). -/
theorem deriv_weight_wrt_orbital_energy (ehy x bs Wpf : ℝ) (hbs : 0 < bs) (hne : (√((x - ehy) ^ 2 + 4 * bs ^ 2)) ^ 3 ≠ 0)
    (hne1 : √((x - ehy) ^ 2 + 4 * bs ^ 2) ≠ 0)
    (eWpf : Wpf = (-2) * bs ^ 2 / (√((x - ehy) ^ 2 + 4 * bs ^ 2)) ^ 3) :
    deriv (fun x ↦ (1 - (x - ehy) / √((x - ehy) ^ 2 + 4 * bs ^ 2)) / 2) x = Wpf := by
  subst eWpf
  have hder : HasDerivAt (fun x ↦ (1 - (x - ehy) / √((x - ehy) ^ 2 + 4 * bs ^ 2)) / 2) _ x :=
    ((((hasDerivAt_id' _).sub_const ehy).fun_div (((((hasDerivAt_id' _).sub_const ehy).fun_pow 2).add_const (4 * bs ^ 2)).sqrt (by positivity)) hne1).const_sub 1).div_const 2
  rw [hder.deriv]
  field_simp
  rw [Real.sq_sqrt (by positivity)]
  ring

end EnergyAndCentralAtomWeightOf
